import Mathlib

/-!
# Partial pressures and dimer share in a saturated vapour

A condensed element is in equilibrium with an ideal vapour of atoms (pressure p₁) and dimers (p₂); t is the temperature, rg the gas constant, p° the standard pressure. The condensed phase has pressure-independent molar enthalpy hc + cc·t and entropy sc + cc·log t. Likewise h1, c1, s1 describe atoms and h2, c2, s2 dimers at p°. The heat capacities cc, c1, c2 are constant. The chemical potentials μc, μ₁°, μ₂° are enthalpy minus t times entropy. Hvap is the vaporisation enthalpy per mole of atoms, Ddis the dissociation enthalpy per mole of dimers.

For the shares, dl stands for (Hvap − Ddis)/rg, taken constant and positive, and the ratio p₂/p₁ is rt = g·exp(−dl/t) with constant g. The share sh = a·rt/(1 + a·rt) is the fraction of particles that are dimers (a=1), or of gaseous (a=2) or effusing (a=√2) atoms bound in dimers.
-/

open Real

namespace PartialPressuresAndDimerShareIn

/-- For constant heat capacities, the slope against 1/t (that is, −t² times the t-derivative) of (μc − μ₁°)/(rg·t), the equilibrium expression for ln(p₁/p°), is −Hvap/rg, with Hvap taken at temperature t. -/
theorem log_atom_pressure_slope_against_inverse_temperature (t rg hc cc sc h1 c1 s1 Hvap : ℝ) (ht : 0 < t) (hrg : 0 < rg) (hhc : 0 < hc)
    (hcc : 0 < cc) (hsc : 0 < sc) (hh1 : 0 < h1) (hc1 : 0 < c1) (hs1 : 0 < s1)
    (eHvap : Hvap = h1 + c1 * t - hc - cc * t) :
    (-t ^ 2) * deriv (fun t ↦ (hc + cc * t - t * (sc + cc * log t) - (h1 + c1 * t - t * (s1 + c1 * log t))) / (rg * t)) t = (-Hvap) / rg := by
  subst eHvap
  have hder : HasDerivAt (fun t ↦ (hc + cc * t - t * (sc + cc * log t) - (h1 + c1 * t - t * (s1 + c1 * log t))) / (rg * t)) _ t :=
    (((((hasDerivAt_id' _).const_mul cc).const_add hc).fun_sub ((hasDerivAt_id' _).fun_mul ((((hasDerivAt_id' _).log (by positivity)).const_mul cc).const_add sc))).fun_sub ((((hasDerivAt_id' _).const_mul c1).const_add h1).fun_sub ((hasDerivAt_id' _).fun_mul ((((hasDerivAt_id' _).log (by positivity)).const_mul c1).const_add s1)))).fun_div ((hasDerivAt_id' _).const_mul rg) (by positivity)
  rw [hder.deriv]
  field_simp
  ring

/-- For constant heat capacities, the slope against 1/t of (2μc − μ₂°)/(rg·t), the equilibrium expression for ln(p₂/p°), is −(2·Hvap − Ddis)/rg, with both enthalpies taken at temperature t. -/
theorem log_dimer_pressure_slope_against_inverse_temperature (t rg hc cc sc h1 c1 h2 c2 s2 Ddis Hvap : ℝ) (ht : 0 < t) (hrg : 0 < rg) (hhc : 0 < hc)
    (hcc : 0 < cc) (hsc : 0 < sc) (hh1 : 0 < h1) (hc1 : 0 < c1) (hh2 : 0 < h2) (hc2 : 0 < c2)
    (hs2 : 0 < s2) (eDdis : Ddis = 2 * (h1 + c1 * t) - h2 - c2 * t)
    (eHvap : Hvap = h1 + c1 * t - hc - cc * t) :
    (-t ^ 2) * deriv (fun t ↦ (2 * (hc + cc * t - t * (sc + cc * log t)) - (h2 + c2 * t - t * (s2 + c2 * log t))) / (rg * t)) t = (-(2 * Hvap - Ddis)) / rg := by
  subst eHvap eDdis
  have hder : HasDerivAt (fun t ↦ (2 * (hc + cc * t - t * (sc + cc * log t)) - (h2 + c2 * t - t * (s2 + c2 * log t))) / (rg * t)) _ t :=
    ((((((hasDerivAt_id' _).const_mul cc).const_add hc).fun_sub ((hasDerivAt_id' _).fun_mul ((((hasDerivAt_id' _).log (by positivity)).const_mul cc).const_add sc))).const_mul 2).fun_sub ((((hasDerivAt_id' _).const_mul c2).const_add h2).fun_sub ((hasDerivAt_id' _).fun_mul ((((hasDerivAt_id' _).log (by positivity)).const_mul c2).const_add s2)))).fun_div ((hasDerivAt_id' _).const_mul rg) (by positivity)
  rw [hder.deriv]
  field_simp
  ring

/-- For a dimer ratio rt = g·exp(−dl/t) and positive constants a, g and dl, the share sh = a·rt/(1 + a·rt) has the temperature derivative sh·(1 − sh)·dl/t². -/
theorem dimer_share_slope_for_constant_enthalpy_difference (t a g dl rt sh : ℝ) (ht : 0 < t) (ha : 0 < a) (hg : 0 < g) (hdl : 0 < dl)
    (ert : rt = g * exp ((-dl) / t)) (esh : sh = a * rt / (1 + a * rt)) :
    deriv (fun t ↦ a * (g * exp ((-dl) / t)) / (1 + a * (g * exp ((-dl) / t)))) t = sh * (1 - sh) * dl / t ^ 2 := by
  subst esh ert
  have hder : HasDerivAt (fun t ↦ a * (g * exp ((-dl) / t)) / (1 + a * (g * exp ((-dl) / t)))) _ t :=
    ((((hasDerivAt_const _ (-dl)).fun_div (hasDerivAt_id' _) (by positivity)).exp.const_mul g).const_mul a).fun_div (((((hasDerivAt_const _ (-dl)).fun_div (hasDerivAt_id' _) (by positivity)).exp.const_mul g).const_mul a).const_add 1) (by positivity)
  rw [hder.deriv]
  field_simp
  ring

end PartialPressuresAndDimerShareIn
